import Mathlib

/-!
# Electric field and Dember term in the drift region of a bipolar transistor

The drift region of a silicon insulated-gate bipolar transistor is treated in one dimension and in steady state. Electron and hole densities are taken as equal (high-level injection with neutrality), the mobilities are constant, and the Einstein relations hold. The position s is measured from the collector junction, and w is the distance from there to the p-base junction on the emitter side. With the ambipolar diffusion length l and the density P at s = 0, the common carrier density is P·sinh((w − s)/l)/sinh(w/l), also called pr. It vanishes at s = w.

Esym is the electric field and jt the total current density, both positive from collector to emitter. ec is the elementary charge, un and up are the electron and hole mobilities, and vt is the thermal voltage kT/q, where q is the elementary charge.
-/

open Real

namespace ElectricFieldAndDemberTermIn

/-- If the field is the resistive term minus the diffusion (Dember) term, the drift and diffusion currents of electrons and holes add up to the total current density jt. -/
theorem drift_and_diffusion_currents_sum_to_total_current (s l w P jt ec un up vt pr Esym : ℝ) (hs : 0 < s) (hl : 0 < l) (hw : 0 < w) (hP : 0 < P)
    (hjt : 0 < jt) (hec : 0 < ec) (hun : 0 < un) (hup : 0 < up) (hvt : 0 < vt)
    (hne : ec * (un + up) * pr ≠ 0) (hne1 : pr ≠ 0)
    (epr : pr = P * sinh ((w - s) / l) / sinh (w / l))
    (eEsym : Esym = jt / (ec * (un + up) * pr) - vt * (un - up) / (un + up) * deriv (fun s ↦ P * sinh ((w - s) / l) / sinh (w / l)) s / pr) :
    ec * un * pr * Esym + ec * un * vt * deriv (fun s ↦ P * sinh ((w - s) / l) / sinh (w / l)) s + ec * up * pr * Esym - ec * up * vt * deriv (fun s ↦ P * sinh ((w - s) / l) / sinh (w / l)) s = jt := by
  subst eEsym epr
  have hder : HasDerivAt (fun s ↦ P * sinh ((w - s) / l) / sinh (w / l)) _ s :=
    ((((hasDerivAt_id' _).const_sub w).div_const l).sinh.const_mul P).div_const (sinh (w / l))
  rw [hder.deriv]
  grind

/-- For zero total current and zero hole mobility, the field expression equals minus the position derivative of vt·ln p, where p is the carrier density. This is the field of the potential vt·ln p that the Boltzmann law gives for electrons. -/
theorem field_without_current_and_hole_mobility_is_boltzmann_field (s l w P ec un vt : ℝ) (hs : 0 < s) (hl : 0 < l) (hw : 0 < w) (hP : 0 < P) (hec : 0 < ec)
    (hun : 0 < un) (hvt : 0 < vt)
    (hne : ec * (un + 0) * (P * sinh ((w - s) / l) / sinh (w / l)) ≠ 0)
    (hne1 : P * sinh ((w - s) / l) / sinh (w / l) ≠ 0) (hne2 : un + 0 ≠ 0) :
    0 / (ec * (un + 0) * (P * sinh ((w - s) / l) / sinh (w / l))) - vt * (un - 0) / (un + 0) * deriv (fun s ↦ P * sinh ((w - s) / l) / sinh (w / l)) s / (P * sinh ((w - s) / l) / sinh (w / l)) = -deriv (fun s ↦ vt * log (P * sinh ((w - s) / l) / sinh (w / l))) s := by
  have hder1 : HasDerivAt (fun s ↦ P * sinh ((w - s) / l) / sinh (w / l)) _ s :=
    ((((hasDerivAt_id' _).const_sub w).div_const l).sinh.const_mul P).div_const (sinh (w / l))
  have hder2 : HasDerivAt (fun s ↦ vt * log (P * sinh ((w - s) / l) / sinh (w / l))) _ s :=
    ((((((hasDerivAt_id' _).const_sub w).div_const l).sinh.const_mul P).div_const (sinh (w / l))).log hne1).const_mul vt
  rw [hder1.deriv, hder2.deriv]
  field_simp
  ring

/-- If the diffusion term in the field expression is given the opposite sign, the expression for zero total current and zero hole mobility equals plus the position derivative of vt·ln p, the reverse of the Boltzmann field. -/
theorem reversed_diffusion_sign_gives_opposite_of_boltzmann_field (s l w P ec un vt : ℝ) (hs : 0 < s) (hl : 0 < l) (hw : 0 < w) (hP : 0 < P) (hec : 0 < ec)
    (hun : 0 < un) (hvt : 0 < vt)
    (hne : ec * (un + 0) * (P * sinh ((w - s) / l) / sinh (w / l)) ≠ 0)
    (hne1 : P * sinh ((w - s) / l) / sinh (w / l) ≠ 0) (hne2 : un + 0 ≠ 0) :
    0 / (ec * (un + 0) * (P * sinh ((w - s) / l) / sinh (w / l))) + vt * (un - 0) / (un + 0) * deriv (fun s ↦ P * sinh ((w - s) / l) / sinh (w / l)) s / (P * sinh ((w - s) / l) / sinh (w / l)) = deriv (fun s ↦ vt * log (P * sinh ((w - s) / l) / sinh (w / l))) s := by
  have hder1 : HasDerivAt (fun s ↦ P * sinh ((w - s) / l) / sinh (w / l)) _ s :=
    ((((hasDerivAt_id' _).const_sub w).div_const l).sinh.const_mul P).div_const (sinh (w / l))
  have hder2 : HasDerivAt (fun s ↦ vt * log (P * sinh ((w - s) / l) / sinh (w / l))) _ s :=
    ((((((hasDerivAt_id' _).const_sub w).div_const l).sinh.const_mul P).div_const (sinh (w / l))).log hne1).const_mul vt
  rw [hder1.deriv, hder2.deriv]
  field_simp
  ring

end ElectricFieldAndDemberTermIn
